import Mathlib

/-!
# Image charges of a filled trap in a gate oxide

A trapped point charge sits in a uniform oxide film between a perfectly conducting gate and a semiconductor, treated as a dielectric half-space without mobile charge. The relative permittivities are a for the oxide and b for the semiconductor. Relative to the trapped charge, its image in the semiconductor plane has strength −κ, with κ = (b − a)/(b + a). Seen from inside the semiconductor, the source has strength 2b/(a + b).

Repeated reflection in both planes gives an image energy that is a series in powers of κ, in units of q²/(16π a ε₀ t), where q is the size of the trapped charge, ε₀ the vacuum permittivity and t the oxide thickness. The symbol u is the distance of the trap from the semiconductor divided by t, and m is the exponent of κ in the terms after the constant one.
-/

open Real

namespace ImageChargesOfAFilledTrap

/-- With the given image strengths, the relative source strength divided by the permittivity is the same on both sides of the interface. This is the matching condition for a continuous potential. -/
theorem image_strengths_match_potential_at_interface (a b : ℝ) (ha : 0 < a) (hb : 0 < b) :
    (1 - (b - a) / (b + a)) / a = 2 * b / (a + b) / b := by
  field_simp
  ring

/-- The sum 1 + κ equals the source strength seen from inside the semiconductor. This is the matching condition for a continuous normal displacement at the interface. -/
theorem image_strengths_match_normal_displacement (a b : ℝ) (ha : 0 < a) (hb : 0 < b) :
    1 + (b - a) / (b + a) = 2 * b / (a + b) := by
  field_simp
  ring

/-- The three image contributions to the coefficient of κᵐ in the image energy combine into the single fraction −2(1 − u)²/(m(m² − (1 − u)²)). -/
theorem image_energy_coefficient_as_single_fraction (u m : ℝ) (hu : 0 < u) (hm : 0 < m) (hne : m - 1 + u ≠ 0) (hne1 : m + 1 - u ≠ 0)
    (hne2 : m * (m ^ 2 - (1 - u) ^ 2) ≠ 0) :
    2 / m - 1 / (m - 1 + u) - 1 / (m + 1 - u) = (-2) * (1 - u) ^ 2 / (m * (m ^ 2 - (1 - u) ^ 2)) := by
  grind

end ImageChargesOfAFilledTrap
